import Mathlib

/-!
# Chain length and molar mass of a novolac resin

Phenols and formaldehyde condense to a novolac, with r < 1 moles of formaldehyde charged per mole of phenolic monomer. Every formaldehyde molecule ends up as a methylene bridge between two phenol rings, and no bridge closes a ring of phenol units. Mp is the mean molar mass of the phenolic monomer, and mc is the molar mass of carbon, which is the net mass gained per mole of bridges once water has left.

With free monomer counted, the number-average chain length, in phenol rings per molecule, is 1/(1 − r), and the number-average molar mass is (Mp + r·mc)/(1 − r). If each phenol has exactly two equally reactive positions that react independently, removing all free monomer after the reaction leaves a resin with number-average molar mass ((2 − r)·Mp + mc)/(1 − r).
-/

open Real

namespace ChainLengthAndMolarMassOf

/-- The number-average molar mass, with free monomer counted, is the chain length times Mp plus the chain length minus one times mc. -/
theorem molar_mass_eq_phenol_part_add_bridge_part (r Mp mc : ℝ) (hr : 0 < r) (hMp : 0 < Mp) (hmc : 0 < mc) (hne : 1 - r ≠ 0) :
    (Mp + r * mc) / (1 - r) = Mp / (1 - r) + (1 / (1 - r) - 1) * mc := by
  field_simp
  ring

/-- The number-average molar mass of the resin freed of monomer exceeds the value with free monomer counted by Mp + mc. -/
theorem molar_mass_without_monomer_eq_add_phenol_add_carbon (r Mp mc : ℝ) (hr : 0 < r) (hMp : 0 < Mp) (hmc : 0 < mc) (hne : 1 - r ≠ 0) :
    ((2 - r) * Mp + mc) / (1 - r) = (Mp + r * mc) / (1 - r) + Mp + mc := by
  field_simp
  ring

/-- For the chain length 1/(1 − r), r times the derivative of its natural logarithm with respect to r equals r/(1 − r). -/
theorem relative_sensitivity_of_chain_length (r : ℝ) (hr : 0 < r) (hne : 1 - r ≠ 0) :
    r * deriv (fun r ↦ log (1 / (1 - r))) r = r / (1 - r) := by
  have hder : HasDerivAt (fun r ↦ log (1 / (1 - r))) _ r :=
    ((hasDerivAt_const _ 1).fun_div ((hasDerivAt_id' _).const_sub 1) hne).log (by positivity)
  rw [hder.deriv]
  field_simp
  ring

end ChainLengthAndMolarMassOf
